import Mathlib

/-!
# Second radial moment of hydrogen-like s states with a short-range core

A particle occupies an s state of the potential −1/r + W(r), with a weak core W = −w·exp(−r/x), in effective atomic units. Here x is the core range, n the principal quantum number, and δ = −n³⟨W⟩₀ the first-order quantum defect; the subscript 0 marks pure Coulomb averages. M2 and M4 are ⟨r²⟩₀ and ⟨r⁴⟩₀, slope is dM2/dn, and vD is the Coulomb-state variance of the diamagnetic operator D = r²sin²θ.

To first order in W, the Kramers–Pasternack recursion with the core kept changes ⟨r²⟩ by −δ·slope + X, with the source correction X = −(5n⁴/6)S₁ − (n²/3)S₂. To leading order in x, its source terms are S₁ = 2⟨r²W⟩₀ and S₂ = ⟨r²W⟩₀ = 12x²⟨W⟩₀. Xs is X/δ at this order. These relations and the Coulomb moments are taken as given; the theorems verify the algebra that combines them.
-/

open Real

namespace SecondRadialMomentOfHydrogenLike

/-- Inserting the leading-order source terms and ⟨W⟩₀/δ = −1/n³ into the source correction of an s state gives, per unit quantum defect, Xs = 4x²(5n² + 1)/n. -/
theorem s_state_source_correction_per_defect (x n Xs : ℝ) (hx : 0 < x) (hn : 0 < n) (eXs : Xs = 4 * x ^ 2 * (5 * n ^ 2 + 1) / n) :
    ((-5) * n ^ 4 / 6 * 2 - n ^ 2 / 3) * 12 * x ^ 2 * ((-1) / n ^ 3) = Xs := by
  subst eXs
  field_simp
  ring

/-- With the source correction at leading order in x, the relative first-order change of ⟨r²⟩ per unit quantum defect, (−slope + Xs)/M2, equals −(2/n)·[(10n² + 1)/(5n² + 1) − 4x²/n²]. -/
theorem s_state_relative_second_moment_change_per_defect (x n M2 Xs slope : ℝ) (hx : 0 < x) (hn : 0 < n) (eM2 : M2 = n ^ 2 * (5 * n ^ 2 + 1) / 2)
    (eXs : Xs = 4 * x ^ 2 * (5 * n ^ 2 + 1) / n) (eslope : slope = n * (10 * n ^ 2 + 1)) :
    ((-slope) + Xs) / M2 = (-2) / n * ((10 * n ^ 2 + 1) / (5 * n ^ 2 + 1) - 4 * x ^ 2 / n ^ 2) := by
  subst eslope eXs eM2
  field_simp
  ring

/-- With the Coulomb s-state moments M2 = n²(5n² + 1)/2 and M4 = n⁴(63n⁴ + 105n² + 12)/8, the variance (8/15)·M4 − (4/9)·M2² of D = r²sin²θ equals n⁴(64n⁴ + 265n² + 31)/45. -/
theorem s_state_variance_of_diamagnetic_operator (n M2 M4 vD : ℝ) (hn : 0 < n) (eM2 : M2 = n ^ 2 * (5 * n ^ 2 + 1) / 2)
    (eM4 : M4 = n ^ 4 * (63 * n ^ 4 + 105 * n ^ 2 + 12) / 8)
    (evD : vD = n ^ 4 * (64 * n ^ 4 + 265 * n ^ 2 + 31) / 45) :
    8 / 15 * M4 - 4 / 9 * M2 ^ 2 = vD := by
  subst evD eM4 eM2
  ring

end SecondRadialMomentOfHydrogenLike
